import Mathlib

/-!
# Slater's molecular virial theorem applied to Morse and 12-6 interaction curves

For a diatomic molecule with clamped nuclei at distance R, nonrelativistic electrons and only Coulomb forces, Slater's virial theorem gives ΔT = −ΔE − R·dΔE/dR and ΔV = 2ΔE + R·dΔE/dR. Here ΔE, ΔT and ΔV are the total, electronic kinetic and potential energies relative to the separated atoms. These relations are assumed and applied to two model curves.

The Morse curve is ΔE = Cn·(exp(−2w(d−r)) − 2·exp(−w(d−r))), with internuclear distance d, equilibrium distance r, well depth Cn and inverse length w.

The 12-6 curve is ΔE = Dₑ·(yy²−2yy), with well depth Dₑ, equilibrium distance Rₑ, x = R/Rₑ and yy = 1/x⁶. Its repulsive part is ρ = Dₑ·yy². The symbols fE, fT and fV denote its ΔE, ΔT and ΔV in units of Dₑ; their expressions in yy enter as hypotheses.
-/

open Real

namespace SlaterSMolecularVirialTheoremApplied

/-- For the Morse curve at the equilibrium distance r, the virial expression for the kinetic energy change, −ΔE − r·ΔE′, equals the well depth Cn. -/
theorem morse_kinetic_change_at_equilibrium_eq_well_depth (r Cn w : ℝ) (hr : 0 < r) (hCn : 0 < Cn) (hw : 0 < w) :
    (-(Cn * (exp ((-2) * w * (r - r)) - 2 * exp ((-w) * (r - r))))) - r * deriv (fun d ↦ Cn * (exp ((-2) * w * (d - r)) - 2 * exp ((-w) * (d - r)))) r = Cn := by
  have hder : HasDerivAt (fun d ↦ Cn * (exp ((-2) * w * (d - r)) - 2 * exp ((-w) * (d - r)))) _ r :=
    ((((hasDerivAt_id' _).sub_const r).const_mul ((-2) * w)).exp.fun_sub ((((hasDerivAt_id' _).sub_const r).const_mul (-w)).exp.const_mul 2)).const_mul Cn
  rw [hder.deriv]
  norm_num

/-- For the Morse curve at the equilibrium distance r, the virial expression for the potential energy change, 2ΔE + r·ΔE′, equals −2·Cn, minus twice the well depth. -/
theorem morse_potential_change_at_equilibrium_eq_neg_twice_well_depth (r Cn w : ℝ) (hr : 0 < r) (hCn : 0 < Cn) (hw : 0 < w) :
    2 * (Cn * (exp ((-2) * w * (r - r)) - 2 * exp ((-w) * (r - r)))) + r * deriv (fun d ↦ Cn * (exp ((-2) * w * (d - r)) - 2 * exp ((-w) * (d - r)))) r = (-2) * Cn := by
  have hder : HasDerivAt (fun d ↦ Cn * (exp ((-2) * w * (d - r)) - 2 * exp ((-w) * (d - r)))) _ r :=
    ((((hasDerivAt_id' _).sub_const r).const_mul ((-2) * w)).exp.fun_sub ((((hasDerivAt_id' _).sub_const r).const_mul (-w)).exp.const_mul 2)).const_mul Cn
  rw [hder.deriv]
  norm_num

/-- The repulsive part ρ of the 12-6 curve satisfies 6ρ + R·dρ/dR = −6ρ, written here with ρ in units of Dₑ and the reduced distance x in place of R. -/
theorem twelve_six_repulsive_remainder_identity (x yy : ℝ) (hx : 0 < x) (eyy : yy = 1 / x ^ 6) :
    6 * yy ^ 2 + x * deriv (fun x ↦ (1 / x ^ 6) ^ 2) x = (-6) * yy ^ 2 := by
  subst eyy
  have hder : HasDerivAt (fun x ↦ (1 / x ^ 6) ^ 2) _ x :=
    ((hasDerivAt_const _ 1).fun_div ((hasDerivAt_id' _).fun_pow 6) (by positivity)).fun_pow 2
  rw [hder.deriv]
  grind

/-- For the 12-6 curve with fE = yy² − 2yy and fT = 11yy² − 10yy, the ratio of the kinetic energy change to the interaction energy is 5 − 6yy/(2 − yy) wherever the interaction energy is nonzero. -/
theorem twelve_six_kinetic_to_interaction_energy_ratio (x yy fE fT : ℝ) (hx : 0 < x) (hne : fE ≠ 0) (hne1 : 2 - yy ≠ 0) (eyy : yy = 1 / x ^ 6)
    (efE : fE = yy ^ 2 - 2 * yy) (efT : fT = 11 * yy ^ 2 - 10 * yy) :
    fT / fE = 5 - 6 * yy / (2 - yy) := by
  subst efT efE eyy
  grind

/-- For the 12-6 curve with fE = yy² − 2yy and fV = 8yy − 10yy², the ratio of the potential energy change to the interaction energy is −4 + 6yy/(2 − yy) wherever the interaction energy is nonzero. -/
theorem twelve_six_potential_to_interaction_energy_ratio (x yy fE fV : ℝ) (hx : 0 < x) (hne : fE ≠ 0) (hne1 : 2 - yy ≠ 0) (eyy : yy = 1 / x ^ 6)
    (efE : fE = yy ^ 2 - 2 * yy) (efV : fV = 8 * yy - 10 * yy ^ 2) :
    fV / fE = (-4) + 6 * yy / (2 - yy) := by
  subst efV efE eyy
  grind

end SlaterSMolecularVirialTheoremApplied
